import Mathlib

/-!
# Copper needed to convert a tin layer into Cu₃Sn: atom balance, shrinkage and errors

A layer B (tin) of thickness hB, between layers of A (copper) of total thickness hA, converts wholly into a compound with x A and y B atoms per formula unit. Layers are flat, pore-free, of fixed area and lose no material. VA, VB are volumes per mole of atoms, VC per mole of formula units; xi counts moles of compound per unit area. Per unit thickness of B, the thickness of A consumed is rr = x·VA/(y·VB), that of compound formed g = VC/(y·VB).

Two samples have tin thicknesses t1, t2 and compound thicknesses w1, w2; gh is their least-squares estimate of g, and p a relative scale error of the compound readings. ff is the fraction of tin atoms ending in Cu₆Sn₅ instead of Cu₃Sn. k1, k2, k3 are standard deviations of independent errors in hA, hB, rr respectively.
-/

open Real

namespace CopperNeededToConvertATin

/-- A layer of A of thickness x·VA/(y·VB)·hB and a layer of B of thickness hB hold moles of atoms per unit area in the ratio x/y. -/
theorem consumed_layers_have_stoichiometric_mole_ratio (x y VA VB hB : ℝ) (hx : 0 < x) (hy : 0 < y) (hVA : 0 < VA) (hVB : 0 < VB) (hhB : 0 < hB) :
    x * VA / (y * VB) * hB / VA / (hB / VB) = x / y := by
  field_simp

/-- At full conversion, xi = hB/(y·VB), replacing the reacting layers of thickness x·VA·xi + y·VB·xi by compound of thickness VC·xi shrinks them by the fraction 1 − g/(1 + rr), where g = VC/(y·VB) and rr = x·VA/(y·VB). -/
theorem shrinkage_in_terms_of_molar_volume_ratios (x y VA VB VC hB xi : ℝ) (hx : 0 < x) (hy : 0 < y) (hVA : 0 < VA) (hVB : 0 < VB)
    (hVC : 0 < VC) (hhB : 0 < hB) (exi : xi = hB / (y * VB)) :
    1 - VC * xi / (x * VA * xi + y * VB * xi) = 1 - VC / (y * VB) / (1 + x * VA / (y * VB)) := by
  subst exi
  field_simp
  ring

/-- For two samples, if both compound readings are too large by the factor 1 + p and the tin readings are unchanged, the least-squares slope gh of the line through the origin shifts by p·gh. -/
theorem scale_error_shifts_fitted_compound_slope_proportionally (p t1 t2 w1 w2 gh : ℝ) (hp : 0 < p) (ht1 : 0 < t1) (ht2 : 0 < t2) (hw1 : 0 < w1)
    (hw2 : 0 < w2) (egh : gh = (t1 * w1 + t2 * w2) / (t1 ^ 2 + t2 ^ 2)) :
    (t1 * ((1 + p) * w1) + t2 * ((1 + p) * w2)) / (t1 ^ 2 + t2 ^ 2) - gh = p * gh := by
  subst egh
  ring

/-- If each tin atom binds on average 3(1 − ff) + 6·ff/5 copper atoms, the thickness ratio of consumed copper to tin equals the pure Cu₃Sn value 3·VA/VB times 1 − 3·ff/5. -/
theorem apparent_copper_to_tin_ratio_with_cu6sn5_fraction (VA VB ff : ℝ) (hVA : 0 < VA) (hVB : 0 < VB) (hff : 0 < ff) :
    (3 * (1 - ff) + 6 * ff / 5) * VA / VB = 3 * VA / VB * (1 - 3 * ff / 5) := by
  ring

/-- For the copper margin hA − rr·hB, the squared partial derivatives with respect to hA, hB and rr, weighted by the variances k1², k2² and k3² as in first-order error propagation, sum to k1² + rr²·k2² + hB²·k3². -/
theorem first_order_variance_of_copper_margin (hA hB rr k1 k2 k3 : ℝ) (hhA : 0 < hA) (hhB : 0 < hB) (hrr : 0 < rr) (hk1 : 0 < k1)
    (hk2 : 0 < k2) (hk3 : 0 < k3) :
    (deriv (fun hA ↦ hA - rr * hB) hA) ^ 2 * k1 ^ 2 + (deriv (fun hB ↦ hA - rr * hB) hB) ^ 2 * k2 ^ 2 + (deriv (fun rr ↦ hA - rr * hB) rr) ^ 2 * k3 ^ 2 = k1 ^ 2 + rr ^ 2 * k2 ^ 2 + hB ^ 2 * k3 ^ 2 := by
  have hder1 : HasDerivAt (fun hA ↦ hA - rr * hB) _ hA :=
    (hasDerivAt_id' _).sub_const (rr * hB)
  have hder2 : HasDerivAt (fun hB ↦ hA - rr * hB) _ hB :=
    ((hasDerivAt_id' _).const_mul rr).const_sub hA
  have hder3 : HasDerivAt (fun rr ↦ hA - rr * hB) _ rr :=
    ((hasDerivAt_id' _).mul_const hB).const_sub hA
  rw [hder1.deriv, hder2.deriv, hder3.deriv]
  ring

end CopperNeededToConvertATin
